import Mathlib

/-!
# Hopping of hydrogen adatoms between terrace and step sites

A model patch of a platinum film carries M hydrogen adatoms, x of them at step sites and M − x on the terrace. Each adatom hops from terrace to step at rate k₊ and back at rate k₋, both positive and constant, independently of the others and without site blocking. The symbol u is k₊/(k₊ + k₋), the equilibrium probability that an adatom is at a step.

With rates divided by k₊ + k₋, the hopping generator G acts on a function f of the step count as
G f(x) = u(M − x)[f(x + 1) − f(x)] + (1 − u)x[f(x − 1) − f(x)].

The symbols phi1 and phi2 are the values at x of two polynomials: phi1 = x − Mu, the deviation of the step count from its equilibrium mean, and phi2 = x(x − 1)/2 − u(M − 1)x + u²M(M − 1)/2.
-/

open Real

namespace HoppingOfHydrogenAdatomsBetweenTerrace

/-- Applied to the deviation of the step count from its equilibrium mean, the hopping generator G gives −1 times that deviation. -/
theorem hopping_generator_maps_phi1_to_neg_phi1 (u x M phi1 : ℝ) (hu : 0 < u) (ephi1 : phi1 = x - M * u) :
    u * (M - x) * (x + 1 - M * u - phi1) + (1 - u) * x * (x - 1 - M * u - phi1) = -phi1 := by
  subst ephi1
  ring

/-- Applied to the quadratic polynomial phi2 of the step count, the hopping generator G gives −2 times that polynomial. -/
theorem hopping_generator_maps_phi2_to_neg_two_phi2 (u x M phi2 : ℝ) (hu : 0 < u)
    (ephi2 : phi2 = x * (x - 1) / 2 - u * (M - 1) * x + u ^ 2 * M * (M - 1) / 2) :
    u * (M - x) * ((x + 1) * (x + 1 - 1) / 2 - u * (M - 1) * (x + 1) + u ^ 2 * M * (M - 1) / 2 - phi2) + (1 - u) * x * ((x - 1) * (x - 1 - 1) / 2 - u * (M - 1) * (x - 1) + u ^ 2 * M * (M - 1) / 2 - phi2) = (-2) * phi2 := by
  subst ephi2
  ring

end HoppingOfHydrogenAdatomsBetweenTerrace
